import Mathlib

/-!
# Stark effect in a hydrogen-like ion: parabolic separation and second-order sums

A nonrelativistic, spinless electron with energy En orbits a fixed nucleus of charge Zs in a uniform electric field Fs along +z. In atomic units, H = T − Zs/r + Fs·z, with T the kinetic energy. The parabolic coordinates xi = r+z and eta = r−z have conjugate momenta pa and pb; m is the angular momentum about z, taken positive.

The wave equation separates into −(xu′)′ + [m²/(4x) + x/4 ± gx²/4]u = λu, where x = κ·xi (upper sign) or κ·eta (lower sign), κ = √(−2En), g = Fs/κ³, and primes mean d/dx. Nn is an eigenvalue λ at g = 0; these lie one unit apart. The squared matrix elements of x² between unperturbed states one and two steps apart, with mean eigenvalue s, are taken as given: W₁(s) = 16s⁴−4m²s² and W₂(s) = s⁴−(1+m²)s²/2+(1−m²)²/16.
-/

open Real

namespace StarkEffectInAHydrogenLike

/-- For the cylindrical radius ρ = √(xi·eta) and z = (xi − eta)/2, with xi and eta positive, the coefficient of d(xi)² in the squared line element is (∂ρ/∂xi)² + (∂z/∂xi)² = (xi + eta)/(4·xi). -/
theorem line_element_xi_coefficient (xi eta : ℝ) (hxi : 0 < xi) (heta : 0 < eta) :
    (deriv (fun xi ↦ √(xi * eta)) xi) ^ 2 + (deriv (fun xi ↦ (xi - eta) / 2) xi) ^ 2 = (xi + eta) / (4 * xi) := by
  have hder1 : HasDerivAt (fun xi ↦ √(xi * eta)) _ xi :=
    ((hasDerivAt_id' _).mul_const eta).sqrt (by positivity)
  have hder2 : HasDerivAt (fun xi ↦ (xi - eta) / 2) _ xi :=
    ((hasDerivAt_id' _).sub_const eta).div_const 2
  rw [hder1.deriv, hder2.deriv]
  field_simp
  rw [Real.sq_sqrt (by positivity)]
  ring

/-- With H written in parabolic coordinates, multiplying H − En by r = (xi + eta)/2 gives a sum of terms in xi and pa, terms in eta and pb, and the constant −Zs. No term mixes the two coordinates. -/
theorem r_times_hamiltonian_minus_energy_separates (xi eta m Zs Fs pa pb En : ℝ) (hxi : 0 < xi) (heta : 0 < eta) (hm : 0 < m) (hZs : 0 < Zs)
    (hFs : 0 < Fs) :
    (xi + eta) / 2 * (2 * (xi * pa ^ 2 + eta * pb ^ 2) / (xi + eta) + m ^ 2 / (2 * xi * eta) - 2 * Zs / (xi + eta) + Fs * (xi - eta) / 2 - En) = xi * pa ^ 2 + eta * pb ^ 2 + m ^ 2 / (4 * xi) + m ^ 2 / (4 * eta) - En * (xi + eta) / 2 + Fs * (xi ^ 2 - eta ^ 2) / 4 - Zs := by
  field_simp
  ring

/-- The squared matrix elements of x² for one step up and one step down from Nn differ by W₁(Nn + 1/2) − W₁(Nn − 1/2) = 64·Nn³ − 8·m²·Nn + 16·Nn. -/
theorem one_step_squared_element_difference (Nn m : ℝ) (hNn : 0 < Nn) (hm : 0 < m) :
    16 * (Nn + 1 / 2) ^ 4 - 4 * m ^ 2 * (Nn + 1 / 2) ^ 2 - (16 * (Nn - 1 / 2) ^ 4 - 4 * m ^ 2 * (Nn - 1 / 2) ^ 2) = 64 * Nn ^ 3 - 8 * m ^ 2 * Nn + 16 * Nn := by
  ring

/-- The difference of the squared matrix elements of x² for two steps up and two steps down from Nn, divided by the eigenvalue gap 2, is [W₂(Nn + 1) − W₂(Nn − 1)]/2 = 4·Nn³ − m²·Nn + 3·Nn. -/
theorem two_step_squared_element_half_difference (Nn m : ℝ) (hNn : 0 < Nn) (hm : 0 < m) :
    ((Nn + 1) ^ 4 - (1 + m ^ 2) * (Nn + 1) ^ 2 / 2 + (1 - m ^ 2) ^ 2 / 16 - ((Nn - 1) ^ 4 - (1 + m ^ 2) * (Nn - 1) ^ 2 / 2 + (1 - m ^ 2) ^ 2 / 16)) / 2 = 4 * Nn ^ 3 - m ^ 2 * Nn + 3 * Nn := by
  ring

end StarkEffectInAHydrogenLike
